import Mathlib

/-!
# Work of droplet formation on a ladder of radii

A spherical droplet forms in an ideal supersaturated vapor at fixed temperature T and supersaturation S. Surface tension γ and volume per molecule are constant, and the liquid's chemical potential is independent of pressure. Each condensing molecule releases Δμ = kT ln S. The radius is xa, where a is the radius of a droplet of m molecules; integer values of x are the rungs of a ladder.

The work of formation is W(x) = u·x² − y·x³. Here u = 4πa²γ is the surface energy of the droplet on rung 1, and y = mΔμ is the energy its m molecules release. The top of the barrier lies at x = 2u/(3y). N is the last rung, treated as a positive real number. If the ends are level, W(N) = W(0) = 0, then y = u/N and the top lies at x = 2N/3.
-/

open Real

namespace WorkOfDropletFormationOnA

/-- For a ladder with level ends, the work of formation in units of u, x² − x³/N, equals 4N²/27 at x = 2N/3. -/
theorem level_ends_work_at_critical_radius (N : ℝ) (hN : 0 < N) :
    (2 * N / 3) ^ 2 - (2 * N / 3) ^ 3 / N = 4 * N ^ 2 / 27 := by
  field_simp
  ring

/-- The levels W(1) = u − y and W(2) = 4u − 8y give the surface energy of the droplet on rung 1 as u = 2W(1) − W(2)/4. -/
theorem surface_energy_from_first_two_levels (u y : ℝ) (hu : 0 < u) (hy : 0 < y) :
    2 * (u - y) - (4 * u - 8 * y) / 4 = u := by
  ring

/-- The levels W(1) = u − y and W(2) = 4u − 8y give the energy released by m condensing molecules as y = W(1) − W(2)/4. -/
theorem released_energy_from_first_two_levels (u y : ℝ) (hu : 0 < u) (hy : 0 < y) :
    u - y - (4 * u - 8 * y) / 4 = y := by
  ring

/-- For positive u and y, the work of formation u·x² − y·x³ equals 4u³/(27y²) at x = 2u/(3y). -/
theorem work_at_critical_radius (u y : ℝ) (hu : 0 < u) (hy : 0 < y) :
    u * (2 * u / (3 * y)) ^ 2 - y * (2 * u / (3 * y)) ^ 3 = 4 * u ^ 3 / (27 * y ^ 2) := by
  field_simp
  ring

end WorkOfDropletFormationOnA
